import Mathlib

/-!
# Oxide trap in a transistor: potential slope and capture energy

An electron trap lies in a gate oxide of thickness ts, at depth xs from the silicon interface.

For the potential slope, the trap is empty and the oxide field uniform. The surface potential is psi, and the gate voltage above flat band is modelled as psi + a1·(exp psi − 1), in dimensionless form with constant a1. ppn is the derivative of psi with respect to gate voltage.

For the capture energy, the channel of a double-gated fin is a mid-plane sheet at fixed potential. ds is the oxide-equivalent thickness of the silicon between sheet and interface, es the oxide permittivity, As the sidewall area, Vs the gate potential relative to the sheet, and qs the elementary charge. The trapped charge −qs is spread uniformly over the sidewall. Ca and Cb are the capacitances from trap plane to gate and to sheet. dF is the electrostatic free energy with the trap filled minus that with it empty, including the gate supply's work.
-/

open Real

namespace OxideTrapInATransistorPotential

/-- For the modelled gate-voltage relation, the potential at the trap changes with gate voltage at the rate ppn + (xs/ts)·(1 − ppn). The rate is written as the ratio of the psi-derivatives of trap potential and gate voltage. -/
theorem trap_potential_slope_from_surface_potential_slope (xs ts psi a1 ppn : ℝ) (hxs : 0 < xs) (hts : 0 < ts) (hpsi : 0 < psi) (ha1 : 0 < a1)
    (hne : deriv (fun psi ↦ psi + a1 * (exp psi - 1)) psi ≠ 0)
    (eppn : ppn = 1 / deriv (fun psi ↦ psi + a1 * (exp psi - 1)) psi) :
    deriv (fun psi ↦ psi + xs / ts * (psi + a1 * (exp psi - 1) - psi)) psi / deriv (fun psi ↦ psi + a1 * (exp psi - 1)) psi = ppn + xs / ts * (1 - ppn) := by
  subst eppn
  have hder1 : HasDerivAt (fun psi ↦ psi + xs / ts * (psi + a1 * (exp psi - 1) - psi)) _ psi :=
    (hasDerivAt_id' _).fun_add ((((hasDerivAt_id' _).fun_add (((hasDerivAt_id' _).exp.sub_const 1).const_mul a1)).fun_sub (hasDerivAt_id' _)).const_mul (xs / ts))
  have hder2 : HasDerivAt (fun psi ↦ psi + a1 * (exp psi - 1)) _ psi :=
    (hasDerivAt_id' _).fun_add (((hasDerivAt_id' _).exp.sub_const 1).const_mul a1)
  rw [hder1.deriv, hder2.deriv]
  field_simp

/-- The free energy change dF on capture of one electron is the sum of a term linear in the gate potential, −qs·Vs·(xs + ds)/(ts + ds), and the charging energy qs²/(2(Ca + Cb)). -/
theorem free_energy_change_on_electron_capture (xs ts ds es Vs qs As Ca Cb dF : ℝ) (hxs : 0 < xs) (hts : 0 < ts) (hds : 0 < ds)
    (hes : 0 < es) (hVs : 0 < Vs) (hqs : 0 < qs) (hAs : 0 < As) (hne : ts - xs ≠ 0)
    (hne1 : As * es / (ts - xs) + As * es / (xs + ds) ≠ 0) (hne2 : 2 * (Ca + Cb) ≠ 0)
    (eCa : Ca = As * es / (ts - xs)) (eCb : Cb = As * es / (xs + ds))
    (edF : dF = As * es / (ts - xs) * (Vs - (As * es / (ts - xs) * Vs - 1 * qs) / (As * es / (ts - xs) + As * es / (xs + ds))) ^ 2 / 2 + As * es / (xs + ds) * ((As * es / (ts - xs) * Vs - 1 * qs) / (As * es / (ts - xs) + As * es / (xs + ds))) ^ 2 / 2 - Vs * (As * es / (ts - xs)) * (Vs - (As * es / (ts - xs) * Vs - 1 * qs) / (As * es / (ts - xs) + As * es / (xs + ds))) - (As * es / (ts - xs) * (Vs - (As * es / (ts - xs) * Vs - 0 * qs) / (As * es / (ts - xs) + As * es / (xs + ds))) ^ 2 / 2 + As * es / (xs + ds) * ((As * es / (ts - xs) * Vs - 0 * qs) / (As * es / (ts - xs) + As * es / (xs + ds))) ^ 2 / 2 - Vs * (As * es / (ts - xs)) * (Vs - (As * es / (ts - xs) * Vs - 0 * qs) / (As * es / (ts - xs) + As * es / (xs + ds))))) :
    dF = (-qs) * Vs * (xs + ds) / (ts + ds) + qs ^ 2 / (2 * (Ca + Cb)) := by
  subst edF eCb eCa
  grind

end OxideTrapInATransistorPotential
